import Mathlib

/-!
# CH stretch–bend Fermi resonance: sensitivity of the splitting and the apparent coupling

A CH stretch fundamental and a bend overtone form a two-level Fermi resonance with detuning D₀ (stretch minus overtone wavenumber) and coupling W. The band splitting is D = √(D₀² + 4W²). The mixing angle θ, written th, satisfies D cos 2θ = D₀ and D sin 2θ = 2W. In the first theorem, a = |D₀| and b = |W|.

In the second, W > 0 and z is the ratio of the overtone's transition moment to the stretch's, before mixing. Analysing the band intensities as if the overtone were dark gives the apparent coupling W_app = ½ D sin 2(θ − arctan z), for 0 < θ − arctan z < π/4. Hence W_app/W = sin 2(θ − arctan z)/sin 2θ. These expressions are premises; the theorems compute derivatives from them.
-/

open Real

namespace ChStretchBendFermiResonanceSensitivity

/-- For nonzero detuning and coupling, the logarithmic derivative of the splitting with respect to the coupling at fixed detuning is |W| ∂(ln D)/∂|W| = 4W²/(D₀² + 4W²). -/
theorem log_sensitivity_of_splitting_to_coupling (a b : ℝ) (ha : 0 < a) (hb : 0 < b) :
    b * deriv (fun b ↦ log (√(a ^ 2 + 4 * b ^ 2))) b = 4 * b ^ 2 / (a ^ 2 + 4 * b ^ 2) := by
  have hder : HasDerivAt (fun b ↦ log (√(a ^ 2 + 4 * b ^ 2))) _ b :=
    (((((hasDerivAt_id' _).fun_pow 2).const_mul 4).const_add (a ^ 2)).sqrt (by positivity)).log (by positivity)
  rw [hder.deriv]
  field_simp
  rw [Real.sq_sqrt (by positivity)]
  ring

/-- At fixed mixing angle θ > 0 with sin 2θ ≠ 0, the expression sin 2(θ − arctan z)/sin 2θ for W_app/W has derivative −2 cos 2θ/sin 2θ with respect to the transition-moment ratio z at z = 0. -/
theorem apparent_coupling_ratio_slope_at_dark_overtone (th : ℝ) (hth : 0 < th) (hne : sin (2 * th) ≠ 0) :
    deriv (fun z ↦ sin (2 * (th - arctan z)) / sin (2 * th)) 0 = (-2) * cos (2 * th) / sin (2 * th) := by
  have hder : HasDerivAt (fun z ↦ sin (2 * (th - arctan z)) / sin (2 * th)) _ 0 :=
    (((hasDerivAt_id' _).arctan.const_sub th).const_mul 2).sin.div_const (sin (2 * th))
  rw [hder.deriv]
  simp
  ring

end ChStretchBendFermiResonanceSensitivity
